import Mathlib

/-!
# Resonant light in a dilute cloud of fixed atoms: Rabi frequency, Wigner delay and dispersive delay

Weak light with angular-frequency detuning δ scatters in a dilute cloud of atoms at fixed random positions. Each atom has a closed J = 0 to J = 1 transition with purely radiative decay.

Here kk is the resonant wave number, cc the speed of light, dd the dipole matrix element, hb the reduced Planck constant, ep the vacuum permittivity, Ef the field amplitude and s0 = 6π/kk² the resonant cross section. G is the decay rate of the excited population, Γ = dd²·kk³/(3π·ep·hb).

Two expressions are taken as given. The Wigner delay of one scattering is (Γ/2)/(δ² + Γ²/4). The dispersive delay, the propagation delay over one mean free path minus the vacuum flight time, is (δ² − Γ²/4)/[Γ(δ² + Γ²/4)]. Both appear multiplied by G, with δ set to 0, G/2 or G.
-/

open Real

namespace ResonantLightInADiluteCloud

/-- The square of the Rabi frequency dd·Ef/hb equals the product of the resonant cross section s0, the radiative decay rate dd²·kk³/(3π·ep·hb) and the photon flux ep·cc·Ef²/(2·hb·cc·kk). -/
theorem rabi_frequency_sq_eq_cross_section_mul_decay_rate_mul_flux (kk cc dd hb ep Ef s0 : ℝ) (hkk : 0 < kk) (hcc : 0 < cc) (hdd : 0 < dd) (hhb : 0 < hb)
    (hep : 0 < ep) (hEf : 0 < Ef) (es0 : s0 = 6 * π / kk ^ 2) :
    (dd * Ef / hb) ^ 2 = s0 * (dd ^ 2 * kk ^ 3 / (3 * π * ep * hb)) * (ep * cc * Ef ^ 2 / (2 * hb * cc * kk)) := by
  subst es0
  field_simp
  ring

/-- On resonance, δ = 0, the Wigner delay is 2/Γ. -/
theorem wigner_delay_on_resonance_eq_two_lifetimes (G : ℝ) (hG : 0 < G) (hne : 0 ^ 2 + G ^ 2 / 4 ≠ 0) :
    G * (G / 2 / (0 ^ 2 + G ^ 2 / 4)) = 2 := by
  field_simp
  ring

/-- On resonance, δ = 0, the dispersive delay is −1/Γ, an advance by one lifetime. -/
theorem dispersive_delay_on_resonance_eq_minus_one_lifetime (G : ℝ) (hG : 0 < G) (hne : G * (0 ^ 2 + G ^ 2 / 4) ≠ 0) :
    G * ((0 ^ 2 - G ^ 2 / 4) / (G * (0 ^ 2 + G ^ 2 / 4))) = -1 := by
  field_simp
  ring

/-- At the detuning δ = Γ/2, the Wigner delay is 1/Γ. -/
theorem wigner_delay_at_half_linewidth_eq_one_lifetime (G : ℝ) (hG : 0 < G) :
    G * (G / 2 / ((G / 2) ^ 2 + G ^ 2 / 4)) = 1 := by
  field_simp
  ring

/-- At the detuning δ = Γ/2, adding Γ times the dispersive delay to 1 gives 1, that is, the dispersive delay is zero. -/
theorem dispersive_delay_at_half_linewidth_vanishes (G : ℝ) (hG : 0 < G) :
    1 + G * (((G / 2) ^ 2 - G ^ 2 / 4) / (G * ((G / 2) ^ 2 + G ^ 2 / 4))) = 1 := by
  ring

/-- At the detuning δ = Γ, the Wigner delay is 2/(5Γ). -/
theorem wigner_delay_at_one_linewidth_eq_two_fifths_lifetime (G : ℝ) (hG : 0 < G) :
    G * (G / 2 / (G ^ 2 + G ^ 2 / 4)) = 2 / 5 := by
  field_simp
  ring

/-- At the detuning δ = Γ, the dispersive delay is 3/(5Γ). -/
theorem dispersive_delay_at_one_linewidth_eq_three_fifths_lifetime (G : ℝ) (hG : 0 < G) :
    G * ((G ^ 2 - G ^ 2 / 4) / (G * (G ^ 2 + G ^ 2 / 4))) = 3 / 5 := by
  field_simp
  ring

end ResonantLightInADiluteCloud
